import Mathlib

/-!
# Derivatives of the main-line–satellite separation in a two-configuration d⁹ cluster

A Cu²⁺ ion with its bromide ligands is modelled by two configurations, d⁹ and d¹⁰L, where L is a ligand hole. There is one core level, no multiplets and no ligand bandwidth. The symbol d is the charge-transfer energy Δ, t is the hybridisation T, and q is the core-hole attraction Q, which lowers d¹⁰L relative to d⁹ and leaves t unchanged. All three are positive. After core-level photoemission the Hamiltonian is, apart from a constant, the 2×2 matrix with diagonal elements 0 and d − q and off-diagonal elements t. Its lower eigenstate gives the main line and its upper one the satellite. Their energy separation is w = √((d − q)² + 4t²). The theorems take this expression as given and differentiate it with respect to one parameter, holding the other two fixed.
-/

open Real

namespace DerivativesOfTheMainLineSatellite

/-- The derivative of the separation w between main line and satellite with respect to the core-hole attraction q, at fixed d and t, is (q − d)/w. -/
theorem separation_deriv_core_hole_attraction (d t q w : ℝ) (hd : 0 < d) (ht : 0 < t) (hq : 0 < q) (hne : w ≠ 0)
    (ew : w = √((d - q) ^ 2 + 4 * t ^ 2)) :
    deriv (fun q ↦ √((d - q) ^ 2 + 4 * t ^ 2)) q = (q - d) / w := by
  subst ew
  have hder : HasDerivAt (fun q ↦ √((d - q) ^ 2 + 4 * t ^ 2)) _ q :=
    ((((hasDerivAt_id' _).const_sub d).fun_pow 2).add_const (4 * t ^ 2)).sqrt (by positivity)
  rw [hder.deriv]
  ring

/-- The derivative of the separation w with respect to the charge-transfer energy d, at fixed q and t, is −(q − d)/w. -/
theorem separation_deriv_charge_transfer_energy (d t q w : ℝ) (hd : 0 < d) (ht : 0 < t) (hq : 0 < q) (hne : w ≠ 0)
    (ew : w = √((d - q) ^ 2 + 4 * t ^ 2)) :
    deriv (fun d ↦ √((d - q) ^ 2 + 4 * t ^ 2)) d = (-(q - d)) / w := by
  subst ew
  have hder : HasDerivAt (fun d ↦ √((d - q) ^ 2 + 4 * t ^ 2)) _ d :=
    ((((hasDerivAt_id' _).sub_const q).fun_pow 2).add_const (4 * t ^ 2)).sqrt (by positivity)
  rw [hder.deriv]
  ring

/-- The derivative of the separation w with respect to the hybridisation t, at fixed d and q, is 4t/w. -/
theorem separation_deriv_hybridisation (d t q w : ℝ) (hd : 0 < d) (ht : 0 < t) (hq : 0 < q) (hne : w ≠ 0)
    (ew : w = √((d - q) ^ 2 + 4 * t ^ 2)) :
    deriv (fun t ↦ √((d - q) ^ 2 + 4 * t ^ 2)) t = 4 * t / w := by
  subst ew
  have hder : HasDerivAt (fun t ↦ √((d - q) ^ 2 + 4 * t ^ 2)) _ t :=
    ((((hasDerivAt_id' _).fun_pow 2).const_mul 4).const_add ((d - q) ^ 2)).sqrt (by positivity)
  rw [hder.deriv]
  ring

end DerivativesOfTheMainLineSatellite
